import Mathlib

/-!
# Metal deposition in a sealed spherical electrolyte pocket

A spherical pocket of electrolyte is sealed in solid metal. Its surroundings are rigid, and no metal diffuses in. The contents stay well mixed, reducing agent is present in excess, and dissolved metal deposits evenly on the wall at the rate k·w in moles per wall area and time. Here k is the constant rate coefficient and w the amount of dissolved metal per current pocket volume. The current pocket radius is a, and v is the molar volume of the solid metal, with v·w < 1. The balances of volume and metal give the time derivatives da/dt = −v·k·w and dw/dt = −3·k·w·(1 − v·w)/a. The radius that the pocket approaches as the dissolved metal is used up is b, with b³ = a³·(1 − v·w).
-/

open Real

namespace MetalDepositionInASealedSpherical

/-- In the rate of change of a³·(1 − v·w), the contribution of the moving wall and the contribution of the changing concentration cancel. -/
theorem radius_and_concentration_contributions_cancel (v a k w : ℝ) (hv : 0 < v) (ha : 0 < a) (hk : 0 < k) (hw : 0 < w) :
    deriv (fun a ↦ a ^ 3 * (1 - v * w)) a * ((-v) * k * w) = (-deriv (fun w ↦ a ^ 3 * (1 - v * w)) w) * ((-3) * k * w * (1 - v * w) / a) := by
  have hder1 : HasDerivAt (fun a ↦ a ^ 3 * (1 - v * w)) _ a :=
    ((hasDerivAt_id' _).fun_pow 3).mul_const (1 - v * w)
  have hder2 : HasDerivAt (fun w ↦ a ^ 3 * (1 - v * w)) _ w :=
    (((hasDerivAt_id' _).const_mul v).const_sub 1).const_mul (a ^ 3)
  rw [hder1.deriv, hder2.deriv]
  field_simp
  ring

/-- The inward speed of the wall, k·(1 − b³/a³), equals the difference a − b between current and final radius times k·(a² + a·b + b²)/a³. -/
theorem inward_wall_speed_factored (a b k : ℝ) (ha : 0 < a) (hb : 0 < b) (hk : 0 < k) :
    k * (1 - b ^ 3 / a ^ 3) = k * (a - b) * (a ^ 2 + a * b + b ^ 2) / a ^ 3 := by
  field_simp
  ring

end MetalDepositionInASealedSpherical
